import Mathlib

/-!
# Excess of a trace divalent cation in the diffuse layer at a charged wall

A plane wall with charge −eS per area and potential −y·k_BT/e (e the elementary charge) faces a 1:1 electrolyte of bulk number density n and inverse Debye length κ. The liquid contains a trace of a divalent cation, such as Ni²⁺, at bulk density c. In the Gouy–Chapman model, the ions are non-binding point charges with Boltzmann distributions; the trace ion's effect on the potential is neglected. The theorems use the variable s = exp(y/2), which exceeds 1 for a negative wall.

The model's results are taken as premises: the divalent excess per area is Γ = (2c/(3κ))(s³ + 3s − 4), and Grahame's relation is S = (2n/κ)(s − 1/s). A simple estimate, the surplus density at the wall times the Debye length, is Γ_est = (c/κ)(s⁴ − 1). The theorems are algebraic identities for ratios of these expressions.
-/

open Real

namespace ExcessOfATraceDivalentCation

/-- For s > 0 with s³ + 3s − 4 ≠ 0, the ratio Γ_est/Γ = 3(s⁴ − 1)/(2(s³ + 3s − 4)) equals 1 + (s − 1)(3s² + 4s + 5)/(2(s² + s + 4)). -/
theorem estimate_to_excess_ratio_eq_one_plus_correction (s : ℝ) (hs : 0 < s) (hne : 2 * (s ^ 3 + 3 * s - 4) ≠ 0) :
    3 * (s ^ 4 - 1) / (2 * (s ^ 3 + 3 * s - 4)) = 1 + (s - 1) * (3 * s ^ 2 + 4 * s + 5) / (2 * (s ^ 2 + s + 4)) := by
  grind

/-- For s > 0 with s − 1/s ≠ 0, the quotient (s³ + 3s − 4)/(s − 1/s), which is Γ/S in units of c/(3n), equals s² + 4s/(s + 1). -/
theorem excess_to_surface_charge_ratio_simplified (s : ℝ) (hs : 0 < s) (hne : s - 1 / s ≠ 0) :
    (s ^ 3 + 3 * s - 4) / (s - 1 / s) = s ^ 2 + 4 * s / (s + 1) := by
  grind

end ExcessOfATraceDivalentCation
